import Mathlib

/-!
# Anisotropy energy and readout of a double-barrier magnetic junction

A magnetic tunnel junction has a free layer between two barriers, each with its own reference layer. The two references are antiparallel and lie along the easy axis of the free layer, whose moment is treated as a macrospin with uniaxial anisotropy.

t is the angle of the moment from the first reference, and (sin t)² is the anisotropy energy divided by the barrier height E_b. p is the spin polarization, equal for both barriers and independent of bias. r is the resistance of the second barrier divided by that of the first, both taken with the moment perpendicular to the easy axis. With the barriers in series, the readout signal is 2p²(1 − r)/(1 + r). It stands for the resistance difference R_π − R_0 between the collinear states at angles π and 0, divided by their mean resistance.
-/

open Real

namespace AnisotropyEnergyAndReadoutOfA

/-- The derivative of the anisotropy energy, in units of the barrier height, with respect to the angle of the moment is 2 sin t cos t. -/
theorem deriv_anisotropy_energy_wrt_angle (t : ℝ) (ht : 0 < t) :
    deriv (fun t ↦ (sin t) ^ 2) t = 2 * sin t * cos t := by
  have hder : HasDerivAt (fun t ↦ (sin t) ^ 2) _ t :=
    (hasDerivAt_id' _).sin.fun_pow 2
  rw [hder.deriv]
  ring

/-- Where the two barrier resistances are equal, the derivative of the readout signal with respect to the resistance ratio is minus the square of the spin polarization. -/
theorem deriv_readout_signal_at_equal_resistances (p : ℝ) (hp : 0 < p) :
    deriv (fun r ↦ 2 * p ^ 2 * (1 - r) / (1 + r)) 1 = -p ^ 2 := by
  have hder : HasDerivAt (fun r ↦ 2 * p ^ 2 * (1 - r) / (1 + r)) _ 1 :=
    (((hasDerivAt_id' _).const_sub 1).const_mul (2 * p ^ 2)).fun_div ((hasDerivAt_id' _).const_add 1) (by positivity)
  rw [hder.deriv]
  ring

end AnisotropyEnergyAndReadoutOfA
